import Mathlib

/-!
# Chlorine loss from Si(100) by HCl desorption, with and without excess hydrogen

A Si(100) surface at constant temperature carries randomly mixed H and Cl; coverage means adsorbed atoms per surface Si atom. Atoms leave only as HCl, at the rate ks·θ_H·θ_Cl per surface Si atom, and nothing readsorbs. Each HCl removes one H and one Cl, so the hydrogen excess ds = θ_H − θ_Cl stays constant and the Cl coverage θ obeys dθ/dts = −ks·θ·(θ + ds).

Here ks is the desorption rate constant, ts the time since the gas was cut off, cs the initial Cl coverage, and th the Cl coverage at time ts for a positive excess ds. The variable x is the Cl coverage as integration variable when the rate equation is solved by separation of variables. Derivatives are taken with respect to ts.
-/

open Real

namespace ChlorineLossFromSiByHcl

/-- For positive Cl coverage x and positive hydrogen excess ds, the integrand 1/(x(x + ds)) of the separated rate equation equals (1/x − 1/(x + ds))/ds. -/
theorem rate_integrand_partial_fractions (ds x : ℝ) (hds : 0 < ds) (hx : 0 < x) :
    1 / (x * (x + ds)) = (1 / x - 1 / (x + ds)) / ds := by
  field_simp
  ring

/-- For positive cs, ds, ks and ts and a nonzero denominator, the Cl coverage th = ds·cs/((cs + ds)·exp(ks·ds·ts) − cs) has the time derivative −ks·th·(th + ds). -/
theorem coverage_with_hydrogen_excess_satisfies_rate_equation (cs ds ks ts th : ℝ) (hcs : 0 < cs) (hds : 0 < ds) (hks : 0 < ks) (hts : 0 < ts)
    (hne : (cs + ds) * exp (ks * ds * ts) - cs ≠ 0)
    (eth : th = ds * cs / ((cs + ds) * exp (ks * ds * ts) - cs)) :
    deriv (fun ts ↦ ds * cs / ((cs + ds) * exp (ks * ds * ts) - cs)) ts = (-ks) * th * (th + ds) := by
  subst eth
  have hder : HasDerivAt (fun ts ↦ ds * cs / ((cs + ds) * exp (ks * ds * ts) - cs)) _ ts :=
    (hasDerivAt_const _ (ds * cs)).fun_div ((((hasDerivAt_id' _).const_mul (ks * ds)).exp.const_mul (cs + ds)).sub_const cs) hne
  rw [hder.deriv]
  grind

/-- For positive cs, ks and ts, the Cl coverage cs/(1 + ks·cs·ts) has a time derivative equal to −ks times its square, which is the rate equation for equal H and Cl coverages. -/
theorem coverage_without_hydrogen_excess_satisfies_second_order_rate_equation (cs ks ts : ℝ) (hcs : 0 < cs) (hks : 0 < ks) (hts : 0 < ts) :
    deriv (fun ts ↦ cs / (1 + ks * cs * ts)) ts = (-ks) * (cs / (1 + ks * cs * ts)) ^ 2 := by
  have hder : HasDerivAt (fun ts ↦ cs / (1 + ks * cs * ts)) _ ts :=
    (hasDerivAt_const _ cs).fun_div (((hasDerivAt_id' _).const_mul (ks * cs)).const_add 1) (by positivity)
  rw [hder.deriv]
  field_simp
  ring

end ChlorineLossFromSiByHcl
